import Mathlib

/-!
# Electron gas fed by a band of surface donors

Donors at the free surface of a barrier on GaN supply an electron gas at the interface. The barrier has thickness t, permittivity ep and no space charge. The interface carries the fixed polarisation charge s per area, the surface −s when all donors are filled. The field vanishes outside the surface and below the gas, which is a charge sheet.

The donor levels have constant density De per area and energy. They start at energy A below the barrier's conduction-band edge at the surface and reach at least to the Fermi level, which surface and channel share. Levels above it are empty, those below filled. The channel's Fermi energy is neglected.

B is the conduction-band offset, q the elementary charge and nsym the number of electrons per area in the gas. t0 is the threshold thickness for the gas, and tD is the length ep/(q²·De).
-/

open Real

namespace ElectronGasFedByABand

/-- The electron density given by the charges, energies and donor density equals s/q times (t − t0)/(t + tD). -/
theorem electron_density_in_terms_of_two_lengths (s q t ep De A B nsym t0 tD : ℝ) (hs : 0 < s) (hq : 0 < q) (ht : 0 < t) (hep : 0 < ep)
    (hDe : 0 < De) (hA : 0 < A) (hB : 0 < B)
    (ensym : nsym = (q * s * t / ep - (A - B)) / (q ^ 2 * t / ep + 1 / De))
    (et0 : t0 = ep * (A - B) / (q * s)) (etD : tD = ep / (q ^ 2 * De)) :
    nsym = s / q * (t - t0) / (t + tD) := by
  subst etD et0 ensym
  field_simp

/-- The derivative of the electron density formula with respect to the barrier thickness is s/q times (t0 + tD)/(t + tD)². -/
theorem deriv_electron_density_wrt_thickness (s q t ep De A B t0 tD : ℝ) (hs : 0 < s) (hq : 0 < q) (ht : 0 < t) (hep : 0 < ep)
    (hDe : 0 < De) (hA : 0 < A) (hB : 0 < B) (et0 : t0 = ep * (A - B) / (q * s))
    (etD : tD = ep / (q ^ 2 * De)) :
    deriv (fun t ↦ (q * s * t / ep - (A - B)) / (q ^ 2 * t / ep + 1 / De)) t = s / q * (t0 + tD) / (t + tD) ^ 2 := by
  subst etD et0
  have hder : HasDerivAt (fun t ↦ (q * s * t / ep - (A - B)) / (q ^ 2 * t / ep + 1 / De)) _ t :=
    ((((hasDerivAt_id' _).const_mul (q * s)).div_const ep).sub_const (A - B)).fun_div ((((hasDerivAt_id' _).const_mul (q ^ 2)).div_const ep).add_const (1 / De)) (by positivity)
  rw [hder.deriv]
  field_simp
  ring

end ElectronGasFedByABand
